import Mathlib

/-!
# Island density under short deposition pulses: the conserved quantity and the pulse map

Atoms land on a surface in short pulses of I monolayers. In a low-coverage mean-field model, two adatoms that meet form a stable, immobile island, nothing desorbs, and one capture number s governs both pairing and capture by islands. na and ni are the adatom and island densities per site; sd is s times D, the diffusion coefficient divided by the site area. Between pulses, d(na)/dt = −sd·na·(2na+ni) and d(ni)/dt = sd·na².

With complete capture between pulses, conservation of ln(na+ni) − na/(na+ni) gives the pulse map: if y is one plus the island density before a pulse, in units of I, the density after capture is y·exp(−1/y) in those units. The induction showing that the island density after k pulses exceeds I·(√k − 3/2) evaluates this map at y = √k − 1/2.
-/

open Real

namespace IslandDensityUnderShortDepositionPulses

/-- For positive na, ni and sd, the partial derivative of ln(na+ni) − na/(na+ni) with respect to na, times the adatom loss rate sd·na·(2na+ni), equals its partial derivative with respect to ni, times the island formation rate sd·na². -/
theorem adatom_loss_and_island_gain_cancel_in_conserved_quantity (na ni sd : ℝ) (hna : 0 < na) (hni : 0 < ni) (hsd : 0 < sd) :
    deriv (fun na ↦ log (na + ni) - na / (na + ni)) na * sd * na * (2 * na + ni) = deriv (fun ni ↦ log (na + ni) - na / (na + ni)) ni * sd * na ^ 2 := by
  have hder1 : HasDerivAt (fun na ↦ log (na + ni) - na / (na + ni)) _ na :=
    (((hasDerivAt_id' _).add_const ni).log (by positivity)).fun_sub ((hasDerivAt_id' _).fun_div ((hasDerivAt_id' _).add_const ni) (by positivity))
  have hder2 : HasDerivAt (fun ni ↦ log (na + ni) - na / (na + ni)) _ ni :=
    (((hasDerivAt_id' _).const_add na).log (by positivity)).fun_sub ((hasDerivAt_const _ na).fun_div ((hasDerivAt_id' _).const_add na) (by positivity))
  rw [hder1.deriv, hder2.deriv]
  field_simp
  ring

/-- For y > 0, the derivative of the pulse map y·exp(−1/y) with respect to y is (1 + 1/y)·exp(−1/y). -/
theorem pulse_map_derivative (y : ℝ) (hy : 0 < y) :
    deriv (fun y ↦ y * exp ((-1) / y)) y = (1 + 1 / y) * exp ((-1) / y) := by
  have hder : HasDerivAt (fun y ↦ y * exp ((-1) / y)) _ y :=
    (hasDerivAt_id' _).fun_mul ((hasDerivAt_const _ (-1)).fun_div (hasDerivAt_id' _) (by positivity)).exp
  rw [hder.deriv]
  field_simp
  ring

/-- For y > 0, the truncated expansion 1/(2y) − 1/(6y²) of the island gain per pulse in units of I, minus the increment 1/(2y+1) used in the induction, equals (y − 1)/(6y²(2y+1)). -/
theorem truncated_pulse_gain_minus_induction_increment (y : ℝ) (hy : 0 < y) :
    1 / (2 * y) - 1 / (6 * y ^ 2) - 1 / (2 * y + 1) = (y - 1) / (6 * y ^ 2 * (2 * y + 1)) := by
  field_simp
  ring

end IslandDensityUnderShortDepositionPulses
